import Mathlib

/-!
# Ammonia mixing into a vent channel against the outflow

A lithography tool discharges clean air through a straight vent channel, and ammonia from the room mixes inward against the flow. The state is steady, flow speed and diffusivity are uniform, the concentration C is uniform over each cross-section, and there are no sources or sinks of ammonia.

Here x is the distance from the outlet into the channel, u is the speed of the air, which moves toward −x, D is the effective diffusivity (molecular diffusion and eddy mixing), and c0 is the concentration held at the outlet. The net flux j = −u·C − D·dC/dx counts as positive into the tool and is independent of x. Cgen is the value at x of the general profile (c0 + j/u)·exp(−u·x/D) − j/u. In a very long channel with C → 0 far upstream, j = 0 and the profile is c0·exp(−u·x/D).
-/

open Real

namespace AmmoniaMixingIntoAVentChannel

/-- For the profile C(x) = (c0 + j/u)·exp(−u·x/D) − j/u with j > 0, the net inward flux −u·C − D·dC/dx equals j at every depth x > 0. -/
theorem general_profile_carries_constant_flux (x u D c0 j Cgen : ℝ) (hx : 0 < x) (hu : 0 < u) (hD : 0 < D) (hc0 : 0 < c0) (hj : 0 < j)
    (eCgen : Cgen = (c0 + j / u) * exp ((-u) * x / D) - j / u) :
    (-u) * Cgen - D * deriv (fun x ↦ (c0 + j / u) * exp ((-u) * x / D) - j / u) x = j := by
  subst eCgen
  have hder : HasDerivAt (fun x ↦ (c0 + j / u) * exp ((-u) * x / D) - j / u) _ x :=
    ((((hasDerivAt_id' _).const_mul (-u)).div_const D).exp.const_mul (c0 + j / u)).sub_const (j / u)
  rw [hder.deriv]
  field_simp
  ring

/-- At the outlet, x = 0, the general profile takes the value c0. -/
theorem general_profile_equals_c0_at_outlet (u D c0 j : ℝ) (hu : 0 < u) (hD : 0 < D) (hc0 : 0 < c0) (hj : 0 < j) :
    (c0 + j / u) * exp ((-u) * 0 / D) - j / u = c0 := by
  norm_num

/-- For the long-channel profile C(x) = c0·exp(−u·x/D), the inward flux by mixing, −D·dC/dx, equals the outward flux u·C carried by the air at every depth x > 0. -/
theorem long_channel_mixing_flux_balances_outflow (x u D c0 : ℝ) (hx : 0 < x) (hu : 0 < u) (hD : 0 < D) (hc0 : 0 < c0) :
    (-D) * deriv (fun x ↦ c0 * exp ((-u) * x / D)) x = u * c0 * exp ((-u) * x / D) := by
  have hder : HasDerivAt (fun x ↦ c0 * exp ((-u) * x / D)) _ x :=
    (((hasDerivAt_id' _).const_mul (-u)).div_const D).exp.const_mul c0
  rw [hder.deriv]
  field_simp

end AmmoniaMixingIntoAVentChannel
